import Mathlib

/-!
# Steps towards the Stevens coefficients of a Hund's rule term

Electrons in one shell share a radial function and are Russell–Saunders coupled. Within the Hund's rule term, Σ(3z²−r²) and Σ(35z⁴−30z²r²+3r⁴) are proportional to the Stevens operators O₂⁰ and O₄⁰. The theorems are algebra and calculus steps towards the coefficients.

Here l is the orbital quantum number (one electron's or, for eigenvalues at maximal projection, also the term's), Mv the projection m, otwo and ofour the eigenvalues of O₂⁰ and O₄⁰, and al1 the one-electron Stevens coefficient −2/((2l−1)(2l+3)). The polar-angle averages ⟨cos²θ⟩ = 1/(2l+3) and ⟨cos⁴θ⟩ = 3/((2l+3)(2l+5)) in the orbital m=l are taken as given.

With w=x+iy and w̄=x−iy, commutation D with the lowering operator L₋ gives exp(λD)w⁴ = (w−2λz−λ²w̄)⁴. The variable lam is λ, and positive reals wv, wb, zv stand in for w, w̄, z.
-/

open Real

namespace StepsTowardsTheStevensCoefficientsOf

/-- For positive real w, w̄ and z, the derivative of (w − 2λz − λ²w̄)⁴ with respect to λ at λ = 0 is −8zw³. -/
theorem rank_four_generating_polynomial_deriv_at_zero (wv wb zv : ℝ) (hwv : 0 < wv) (hwb : 0 < wb) (hzv : 0 < zv) :
    deriv (fun lam ↦ (wv - 2 * lam * zv - lam ^ 2 * wb) ^ 4) 0 = (-8) * zv * wv ^ 3 := by
  have hder : HasDerivAt (fun lam ↦ (wv - 2 * lam * zv - lam ^ 2 * wb) ^ 4) _ 0 :=
    (((((hasDerivAt_id' _).const_mul 2).mul_const zv).const_sub wv).fun_sub (((hasDerivAt_id' _).fun_pow 2).mul_const wb)).fun_pow 4
  rw [hder.deriv]
  ring

/-- At the maximal projection m = l, the eigenvalue 3m² − l(l+1) of O₂⁰ equals l(2l−1). -/
theorem rank_two_eigenvalue_at_maximal_projection (l : ℝ) (hl : 0 < l) :
    3 * l ^ 2 - l * (l + 1) = l * (2 * l - 1) := by
  ring

/-- At the maximal projection m = l, the eigenvalue polynomial of O₄⁰ factorises as 2l(l−1)(2l−1)(2l−3). -/
theorem rank_four_eigenvalue_at_maximal_projection (l : ℝ) (hl : 0 < l) :
    35 * l ^ 4 - (30 * l * (l + 1) - 25) * l ^ 2 + 3 * l ^ 2 * (l + 1) ^ 2 - 6 * l * (l + 1) = 2 * l * (l - 1) * (2 * l - 1) * (2 * l - 3) := by
  ring

/-- The expression 3/(2l+3) − 1 for the average of 3cos²θ − 1 in the orbital m = l equals the one-electron coefficient −2/((2l−1)(2l+3)) times l(2l−1). -/
theorem rank_two_average_eq_one_electron_coefficient_mul_eigenvalue (l al1 : ℝ) (hl : 0 < l) (hne : (2 * l - 1) * (2 * l + 3) ≠ 0)
    (eal1 : al1 = (-2) / ((2 * l - 1) * (2 * l + 3))) :
    3 / (2 * l + 3) - 1 = al1 * l * (2 * l - 1) := by
  subst eal1
  grind

/-- With the given averages of cos²θ and cos⁴θ in the orbital m = l inserted, the average of 35cos⁴θ − 30cos²θ + 3 simplifies to 12l(l−1)/((2l+3)(2l+5)). -/
theorem rank_four_angular_average_closed_form (l : ℝ) (hl : 0 < l) :
    105 / ((2 * l + 3) * (2 * l + 5)) - 30 / (2 * l + 3) + 3 = 12 * l * (l - 1) / ((2 * l + 3) * (2 * l + 5)) := by
  field_simp
  ring

/-- For positive l and m, the eigenvalue 3m² − l(l+1) of O₂⁰ equals G₂(m−½) − G₂(m+½), where G₂(μ) = μ((2l+1)²/4 − μ²). -/
theorem rank_two_eigenvalue_eq_telescoping_difference (l Mv otwo : ℝ) (hl : 0 < l) (hMv : 0 < Mv) (eotwo : otwo = 3 * Mv ^ 2 - l * (l + 1)) :
    (Mv - 1 / 2) * ((2 * l + 1) ^ 2 / 4 - (Mv - 1 / 2) ^ 2) - (Mv + 1 / 2) * ((2 * l + 1) ^ 2 / 4 - (Mv + 1 / 2) ^ 2) = otwo := by
  subst eotwo
  ring

/-- For positive l and m, the eigenvalue of O₄⁰ equals G₄(m−½) − G₄(m+½), where G₄(μ) = μ((2l+1)²/4 − μ²)(7μ² + 5 − 3(2l+1)²/4). -/
theorem rank_four_eigenvalue_eq_telescoping_difference (l Mv ofour : ℝ) (hl : 0 < l) (hMv : 0 < Mv)
    (eofour : ofour = 35 * Mv ^ 4 - (30 * l * (l + 1) - 25) * Mv ^ 2 + 3 * l ^ 2 * (l + 1) ^ 2 - 6 * l * (l + 1)) :
    (Mv - 1 / 2) * ((2 * l + 1) ^ 2 / 4 - (Mv - 1 / 2) ^ 2) * (7 * (Mv - 1 / 2) ^ 2 + 5 - 3 * (2 * l + 1) ^ 2 / 4) - (Mv + 1 / 2) * ((2 * l + 1) ^ 2 / 4 - (Mv + 1 / 2) ^ 2) * (7 * (Mv + 1 / 2) ^ 2 + 5 - 3 * (2 * l + 1) ^ 2 / 4) = ofour := by
  subst eofour
  ring

end StepsTowardsTheStevensCoefficientsOf
